import Mathlib

/-!
# Holding a canting angle: quadratic penalty and augmented Lagrangian

The canting angle θ of an antiferromagnet such as NiO is held near a target θ₀ while the energy is minimised. The canting energy is taken as harmonic, E = (ks/2)(rs − ds)², where ks > 0 is the stiffness, rs = θ − θ₀ the residual, and ds = θ* − θ₀ the offset of the unconstrained minimum θ* from the target. At the target, E equals E₀ = ks·ds²/2. The penalty method adds P = Ls·rs², with Ls > 0; write ρ = ks/(ks + 2Ls). The augmented Lagrangian method also adds Vs·rs, and after each minimisation replaces the multiplier Vs by Vs + 2Ls·rs. For the full angular energy (ks/2) sin²θ, linearising this iteration about the target gives the convergence ratio c₀/(c₀ + 2Ls), with local stiffness c₀ = ks·cos 2θ₀.
-/

open Real

namespace HoldingACantingAngleQuadraticPenalty

/-- At the residual rs = ks·ds/(ks + 2Ls), the derivatives of the canting energy and of the penalty energy with respect to rs are equal and opposite. -/
theorem canting_and_penalty_torques_balance (ks Ls ds : ℝ) (hks : 0 < ks) (hLs : 0 < Ls) :
    deriv (fun rs ↦ ks / 2 * (rs - ds) ^ 2) (ks * ds / (ks + 2 * Ls)) = -deriv (fun rs ↦ Ls * rs ^ 2) (ks * ds / (ks + 2 * Ls)) := by
  have hder1 : HasDerivAt (fun rs ↦ ks / 2 * (rs - ds) ^ 2) _ (ks * ds / (ks + 2 * Ls)) :=
    (((hasDerivAt_id' _).sub_const ds).fun_pow 2).const_mul (ks / 2)
  have hder2 : HasDerivAt (fun rs ↦ Ls * rs ^ 2) _ (ks * ds / (ks + 2 * Ls)) :=
    ((hasDerivAt_id' _).fun_pow 2).const_mul Ls
  rw [hder1.deriv, hder2.deriv]
  field_simp
  ring

/-- At the stationary point of the penalty method, rs = ks·ds/(ks + 2Ls), the canting energy equals E₀(1 − ρ)². -/
theorem canting_energy_at_penalty_stationary_point (ks Ls ds : ℝ) (hks : 0 < ks) (hLs : 0 < Ls) :
    ks / 2 * (ks * ds / (ks + 2 * Ls) - ds) ^ 2 = ks * ds ^ 2 / 2 * (1 - ks / (ks + 2 * Ls)) ^ 2 := by
  ring

/-- At the stationary point of the penalty method, the penalty energy equals E₀ρ(1 − ρ). -/
theorem penalty_energy_at_penalty_stationary_point (ks Ls ds : ℝ) (hks : 0 < ks) (hLs : 0 < Ls) :
    Ls * (ks * ds / (ks + 2 * Ls)) ^ 2 = ks * ds ^ 2 / 2 * (ks / (ks + 2 * Ls)) * (1 - ks / (ks + 2 * Ls)) := by
  field_simp
  ring

/-- The penalty energy at the stationary point, Ls·ks²·ds²/(ks + 2Ls)², has the derivative ks²·ds²·(ks − 2Ls)/(ks + 2Ls)³ with respect to Ls. -/
theorem penalty_energy_derivative_in_penalty_coefficient (ks Ls ds : ℝ) (hks : 0 < ks) (hLs : 0 < Ls) :
    deriv (fun Ls ↦ Ls * ks ^ 2 * ds ^ 2 / (ks + 2 * Ls) ^ 2) Ls = ks ^ 2 * ds ^ 2 * (ks - 2 * Ls) / (ks + 2 * Ls) ^ 3 := by
  have hder : HasDerivAt (fun Ls ↦ Ls * ks ^ 2 * ds ^ 2 / (ks + 2 * Ls) ^ 2) _ Ls :=
    (((hasDerivAt_id' _).mul_const (ks ^ 2)).mul_const (ds ^ 2)).fun_div ((((hasDerivAt_id' _).const_mul 2).const_add ks).fun_pow 2) (by positivity)
  rw [hder.deriv]
  field_simp
  ring

/-- For Ls = ks/2, the penalty energy at the stationary point equals ks·ds²/8, which is E₀/4. -/
theorem penalty_energy_at_half_stiffness_is_quarter_target_energy (ks ds : ℝ) (hks : 0 < ks) :
    ks / 2 * ks ^ 2 * ds ^ 2 / (ks + 2 * (ks / 2)) ^ 2 = ks * ds ^ 2 / 8 := by
  field_simp
  ring

/-- At the stationary point of the penalty method, the difference E₀ − E equals the penalty energy times 2 + ks/(2Ls). -/
theorem canting_energy_deficit_in_terms_of_penalty_energy (ks Ls ds : ℝ) (hks : 0 < ks) (hLs : 0 < Ls) :
    ks * ds ^ 2 / 2 - ks / 2 * (ks * ds / (ks + 2 * Ls) - ds) ^ 2 = Ls * (ks * ds / (ks + 2 * Ls)) ^ 2 * (2 + ks / (2 * Ls)) := by
  field_simp
  ring

/-- At the residual rs = (ks·ds − Vs)/(ks + 2Ls), the derivative of the canting energy plus the penalty with respect to rs equals −Vs, the opposite of the slope of the multiplier term. -/
theorem augmented_lagrangian_stationarity_condition (ks Ls ds Vs : ℝ) (hks : 0 < ks) (hLs : 0 < Ls) :
    deriv (fun rs ↦ ks / 2 * (rs - ds) ^ 2 + Ls * rs ^ 2) ((ks * ds - Vs) / (ks + 2 * Ls)) = -Vs := by
  have hder : HasDerivAt (fun rs ↦ ks / 2 * (rs - ds) ^ 2 + Ls * rs ^ 2) _ ((ks * ds - Vs) / (ks + 2 * Ls)) :=
    ((((hasDerivAt_id' _).sub_const ds).fun_pow 2).const_mul (ks / 2)).fun_add (((hasDerivAt_id' _).fun_pow 2).const_mul Ls)
  rw [hder.deriv]
  grind

/-- Replacing Vs by Vs + 2Ls·rs, with rs = (ks·ds − Vs)/(ks + 2Ls), multiplies the multiplier's error ks·ds − Vs by ρ. -/
theorem multiplier_update_scales_error_by_rho (ks Ls ds Vs : ℝ) (hks : 0 < ks) (hLs : 0 < Ls) :
    ks * ds - (Vs + 2 * Ls * (ks * ds - Vs) / (ks + 2 * Ls)) = ks / (ks + 2 * Ls) * (ks * ds - Vs) := by
  field_simp
  ring

/-- For any residual rs, the corrected harmonic energy E − rs·dE/drs equals E₀ − ks·rs²/2. -/
theorem corrected_energy_error_is_quadratic_in_residual (ks ds rs : ℝ) (hks : 0 < ks) :
    ks / 2 * (rs - ds) ^ 2 - rs * deriv (fun rs ↦ ks / 2 * (rs - ds) ^ 2) rs = ks * ds ^ 2 / 2 - ks * rs ^ 2 / 2 := by
  have hder : HasDerivAt (fun rs ↦ ks / 2 * (rs - ds) ^ 2) _ rs :=
    (((hasDerivAt_id' _).sub_const ds).fun_pow 2).const_mul (ks / 2)
  rw [hder.deriv]
  ring

/-- For local stiffness c₀ = −ks and penalty coefficient Ls = ks, the ratio c₀/(c₀ + 2Ls) equals −1. -/
theorem convergence_ratio_is_minus_one_in_borderline_case (ks : ℝ) (hks : 0 < ks) (hne : (-ks) + 2 * ks ≠ 0) :
    (-ks) / ((-ks) + 2 * ks) = -1 := by
  field_simp
  ring

end HoldingACantingAngleQuadraticPenalty
